import Mathlib

/-!
# Bleaching front in ultraviolet porogen removal

Ultraviolet light enters a laterally uniform organosilicate film and decomposes its absorbing porogen. The light is monochromatic, unscattered and unreflected. Immobile porogen units (number density c, initially c₀; absorption cross-section σ) decompose with quantum yield φ. Skeleton and products are transparent.

zz is the depth below the illuminated surface, tt the time, ii the constant irradiance just inside the surface, aa = σc₀ the initial absorption coefficient, and kk = φσ/Eγ the rate coefficient, with photon energy Eγ. The scaled depth is x = aa·zz and the scaled time y = kk·ii·tt. With Dn = eˣ + eʸ − 1, the remaining porogen fraction c/c₀ is Uc = eˣ/Dn, and the irradiance divided by ii is Jr = eʸ/Dn. Cd is c/c₀ and Id the irradiance, both written in zz and tt. Ust is c/c₀ if the relative irradiance kept its initial profile e⁻ˣ.
-/

open Real

namespace BleachingFrontInUltravioletPorogenRemoval

/-- At positive scaled depth and time, the porogen fraction Uc = eˣ/Dn satisfies the scaled rate equation ∂Uc/∂y = −Uc·Jr. -/
theorem porogen_fraction_satisfies_scaled_rate_equation (x y Dn Jr Uc : ℝ) (hx : 0 < x) (hy : 0 < y) (hne : Dn ≠ 0)
    (hne1 : exp x + exp y - 1 ≠ 0) (eDn : Dn = exp x + exp y - 1) (eJr : Jr = exp y / Dn)
    (eUc : Uc = exp x / Dn) :
    deriv (fun y ↦ exp x / (exp x + exp y - 1)) y = (-Uc) * Jr := by
  subst eUc eJr eDn
  have hder : HasDerivAt (fun y ↦ exp x / (exp x + exp y - 1)) _ y :=
    (hasDerivAt_const _ (exp x)).fun_div (((hasDerivAt_id' _).exp.const_add (exp x)).sub_const 1) hne1
  rw [hder.deriv]
  field_simp
  ring

/-- At positive scaled depth and time, the relative irradiance Jr = eʸ/Dn satisfies the scaled Beer–Lambert law ∂Jr/∂x = −Uc·Jr. -/
theorem relative_irradiance_satisfies_scaled_beer_lambert_law (x y Dn Jr Uc : ℝ) (hx : 0 < x) (hy : 0 < y) (hne : Dn ≠ 0)
    (hne1 : exp x + exp y - 1 ≠ 0) (eDn : Dn = exp x + exp y - 1) (eJr : Jr = exp y / Dn)
    (eUc : Uc = exp x / Dn) :
    deriv (fun x ↦ exp y / (exp x + exp y - 1)) x = (-Uc) * Jr := by
  subst eUc eJr eDn
  have hder : HasDerivAt (fun x ↦ exp y / (exp x + exp y - 1)) _ x :=
    (hasDerivAt_const _ (exp y)).fun_div (((hasDerivAt_id' _).exp.add_const (exp y)).sub_const 1) hne1
  rw [hder.deriv]
  field_simp
  ring

/-- At scaled time y = 0, the expression for the porogen fraction equals 1 at every positive depth. -/
theorem porogen_fraction_is_one_initially (x : ℝ) (hx : 0 < x) (hne : exp x + exp 0 - 1 ≠ 0) :
    exp x / (exp x + exp 0 - 1) = 1 := by
  norm_num

/-- At the surface x = 0, the expression for the relative irradiance equals 1 at every positive time. -/
theorem relative_irradiance_is_one_at_surface (y : ℝ) (hy : 0 < y) (hne : exp 0 + exp y - 1 ≠ 0) :
    exp y / (exp 0 + exp y - 1) = 1 := by
  norm_num

/-- In the original variables, at positive depth and time, the porogen fraction satisfies the rate equation ∂Cd/∂tt = −kk·Id·Cd. -/
theorem porogen_fraction_satisfies_rate_equation (zz tt aa kk ii Cd Id : ℝ) (hzz : 0 < zz) (htt : 0 < tt) (haa : 0 < aa) (hkk : 0 < kk)
    (hii : 0 < ii) (hne : exp (aa * zz) + exp (kk * ii * tt) - 1 ≠ 0)
    (eCd : Cd = exp (aa * zz) / (exp (aa * zz) + exp (kk * ii * tt) - 1))
    (eId : Id = ii * exp (kk * ii * tt) / (exp (aa * zz) + exp (kk * ii * tt) - 1)) :
    deriv (fun tt ↦ exp (aa * zz) / (exp (aa * zz) + exp (kk * ii * tt) - 1)) tt = (-kk) * Id * Cd := by
  subst eId eCd
  have hder : HasDerivAt (fun tt ↦ exp (aa * zz) / (exp (aa * zz) + exp (kk * ii * tt) - 1)) _ tt :=
    (hasDerivAt_const _ (exp (aa * zz))).fun_div ((((hasDerivAt_id' _).const_mul (kk * ii)).exp.const_add (exp (aa * zz))).sub_const 1) hne
  rw [hder.deriv]
  field_simp
  ring

/-- In the original variables, at positive depth and time, the irradiance satisfies the Beer–Lambert law with local absorption coefficient aa·Cd: ∂Id/∂zz = −aa·Cd·Id. -/
theorem irradiance_satisfies_beer_lambert_law (zz tt aa kk ii Cd Id : ℝ) (hzz : 0 < zz) (htt : 0 < tt) (haa : 0 < aa) (hkk : 0 < kk)
    (hii : 0 < ii) (hne : exp (aa * zz) + exp (kk * ii * tt) - 1 ≠ 0)
    (eCd : Cd = exp (aa * zz) / (exp (aa * zz) + exp (kk * ii * tt) - 1))
    (eId : Id = ii * exp (kk * ii * tt) / (exp (aa * zz) + exp (kk * ii * tt) - 1)) :
    deriv (fun zz ↦ ii * exp (kk * ii * tt) / (exp (aa * zz) + exp (kk * ii * tt) - 1)) zz = (-aa) * Cd * Id := by
  subst eId eCd
  have hder : HasDerivAt (fun zz ↦ ii * exp (kk * ii * tt) / (exp (aa * zz) + exp (kk * ii * tt) - 1)) _ zz :=
    (hasDerivAt_const _ (ii * exp (kk * ii * tt))).fun_div ((((hasDerivAt_id' _).const_mul aa).exp.add_const (exp (kk * ii * tt))).sub_const 1) hne
  rw [hder.deriv]
  field_simp
  ring

/-- At a fixed positive time, the porogen fraction below the surface satisfies the logistic equation in scaled depth, ∂Uc/∂x = Uc·(1 − Uc). -/
theorem porogen_depth_profile_satisfies_logistic_equation (x y Dn Uc : ℝ) (hx : 0 < x) (hy : 0 < y) (hne : Dn ≠ 0) (hne1 : exp x + exp y - 1 ≠ 0)
    (eDn : Dn = exp x + exp y - 1) (eUc : Uc = exp x / Dn) :
    deriv (fun x ↦ exp x / (exp x + exp y - 1)) x = Uc * (1 - Uc) := by
  subst eUc eDn
  have hder : HasDerivAt (fun x ↦ exp x / (exp x + exp y - 1)) _ x :=
    (hasDerivAt_id' _).exp.fun_div (((hasDerivAt_id' _).exp.add_const (exp y)).sub_const 1) hne1
  rw [hder.deriv]
  field_simp

/-- At positive scaled depth and time, Ust = exp(−y·e⁻ˣ) satisfies the scaled rate equation with the light held at its initial profile: ∂Ust/∂y = −e⁻ˣ·Ust. -/
theorem porogen_fraction_in_static_light_satisfies_rate_equation (x y Ust : ℝ) (hx : 0 < x) (hy : 0 < y) (eUst : Ust = exp ((-y) * exp (-x))) :
    deriv (fun y ↦ exp ((-y) * exp (-x))) y = (-exp (-x)) * Ust := by
  subst eUst
  have hder : HasDerivAt (fun y ↦ exp ((-y) * exp (-x))) _ y :=
    ((hasDerivAt_id' _).fun_neg.mul_const (exp (-x))).exp
  rw [hder.deriv]
  ring

end BleachingFrontInUltravioletPorogenRemoval
